import Mathlib

/-!
# The Anderson negative-U centre: pair binding, pinning level and spin weight

A deep centre in a semiconductor holds n = 0, 1 or 2 electrons (states D⁺, D⁰, D⁻) and has a local displacement x. Its energy is Hs = es·n + us·n(n−1)/2 − gs·x·n + ks·x²/2, with orbital energy es, Hubbard repulsion us, force per electron gs and stiffness ks. The relaxed energy, at x = gs·n/ks, is Es = E(n) = es·n + us·n(n−1)/2 − gs²·n²/(2·ks). A static force fs adds −fs·x to the energy.

The symbol t is the thermal energy kT. For independent centres in equilibrium, without dopants or band carriers, the spin weight (the fraction in D⁰) is taken as given: Ps = 1/(1 + exp((gs²/ks − us)/(2t))). The spin susceptibility is proportional to Ps/t. All variables in the theorems, including n and x where they occur, are positive reals.
-/

open Real

namespace TheAndersonNegativeUCentrePair

/-- The energy Hs of a centre equals its relaxed energy Es plus the elastic term ks·(x − gs·n/ks)²/2. -/
theorem energy_eq_relaxed_energy_add_elastic_term (x n gs ks us es Es Hs : ℝ) (hx : 0 < x) (hn : 0 < n) (hgs : 0 < gs) (hks : 0 < ks)
    (hus : 0 < us) (hes : 0 < es)
    (eEs : Es = es * n + us * n * (n - 1) / 2 - gs ^ 2 * n ^ 2 / (2 * ks))
    (eHs : Hs = es * n + us * n * (n - 1) / 2 - gs * x * n + ks * x ^ 2 / 2) :
    Hs = Es + ks * (x - gs * n / ks) ^ 2 / 2 := by
  subst eHs eEs
  field_simp
  ring

/-- The energy E(2) + E(0) − 2E(1) of the reaction 2D⁰ → D⁺ + D⁻ between relaxed centres, the effective U, equals us − gs²/ks. -/
theorem effective_u_eq_repulsion_sub_relaxation (gs ks us es : ℝ) (hgs : 0 < gs) (hks : 0 < ks) (hus : 0 < us) (hes : 0 < es) :
    es * 2 + us * 2 * (2 - 1) / 2 - gs ^ 2 * 2 ^ 2 / (2 * ks) + (es * 0 + us * 0 * (0 - 1) / 2 - gs ^ 2 * 0 ^ 2 / (2 * ks)) - 2 * (es * 1 + us * 1 * (1 - 1) / 2 - gs ^ 2 * 1 ^ 2 / (2 * ks)) = us - gs ^ 2 / ks := by
  ring

/-- The pinning level [E(2) − E(0)]/2, the energy per electron for turning a relaxed D⁺ into a relaxed D⁻, equals es + us/2 − gs²/ks. -/
theorem pinning_level_eq (gs ks us es : ℝ) (hgs : 0 < gs) (hks : 0 < ks) (hus : 0 < us) (hes : 0 < es) :
    (es * 2 + us * 2 * (2 - 1) / 2 - gs ^ 2 * 2 ^ 2 / (2 * ks) - (es * 0 + us * 0 * (0 - 1) / 2 - gs ^ 2 * 0 ^ 2 / (2 * ks))) / 2 = es + us / 2 - gs ^ 2 / ks := by
  ring

/-- The logarithmic derivative of the spin weight with respect to the stiffness, ks·d(ln Ps)/d(ks), equals (1 − Ps)·gs²/(2·ks·t). -/
theorem spin_weight_log_sensitivity_to_stiffness (gs ks us t Ps : ℝ) (hgs : 0 < gs) (hks : 0 < ks) (hus : 0 < us) (ht : 0 < t)
    (ePs : Ps = 1 / (1 + exp ((gs ^ 2 / ks - us) / (2 * t)))) :
    ks * deriv (fun ks ↦ log (1 / (1 + exp ((gs ^ 2 / ks - us) / (2 * t))))) ks = (1 - Ps) * gs ^ 2 / (2 * ks * t) := by
  subst ePs
  have hder : HasDerivAt (fun ks ↦ log (1 / (1 + exp ((gs ^ 2 / ks - us) / (2 * t))))) _ ks :=
    ((hasDerivAt_const _ 1).fun_div (((((hasDerivAt_const _ (gs ^ 2)).fun_div (hasDerivAt_id' _) (by positivity)).sub_const us).div_const (2 * t)).exp.const_add 1) (by positivity)).log (by positivity)
  rw [hder.deriv]
  field_simp
  ring

/-- For Ps/t, to which the spin susceptibility is proportional, the logarithmic derivative t·d ln(Ps/t)/dt equals (1 − Ps)·(gs²/ks − us)/(2t) − 1. -/
theorem susceptibility_log_sensitivity_to_temperature (gs ks us t Ps : ℝ) (hgs : 0 < gs) (hks : 0 < ks) (hus : 0 < us) (ht : 0 < t)
    (ePs : Ps = 1 / (1 + exp ((gs ^ 2 / ks - us) / (2 * t)))) :
    t * deriv (fun t ↦ log (1 / (1 + exp ((gs ^ 2 / ks - us) / (2 * t))) / t)) t = (1 - Ps) * (gs ^ 2 / ks - us) / (2 * t) - 1 := by
  subst ePs
  have hder : HasDerivAt (fun t ↦ log (1 / (1 + exp ((gs ^ 2 / ks - us) / (2 * t))) / t)) _ t :=
    (((hasDerivAt_const _ 1).fun_div (((hasDerivAt_const _ (gs ^ 2 / ks - us)).fun_div ((hasDerivAt_id' _).const_mul 2) (by positivity)).exp.const_add 1) (by positivity)).fun_div (hasDerivAt_id' _) (by positivity)).log (by positivity)
  rw [hder.deriv]
  field_simp
  ring

/-- Under a static force fs, the energy at the displacement x = (gs·n + fs)/ks equals Es − gs·fs·n/ks − fs²/(2·ks). -/
theorem energy_at_shifted_displacement_under_static_force (n gs ks us es fs Es : ℝ) (hn : 0 < n) (hgs : 0 < gs) (hks : 0 < ks) (hus : 0 < us)
    (hes : 0 < es) (hfs : 0 < fs)
    (eEs : Es = es * n + us * n * (n - 1) / 2 - gs ^ 2 * n ^ 2 / (2 * ks)) :
    es * n + us * n * (n - 1) / 2 - gs * ((gs * n + fs) / ks) * n + ks * ((gs * n + fs) / ks) ^ 2 / 2 - fs * ((gs * n + fs) / ks) = Es - gs * fs * n / ks - fs ^ 2 / (2 * ks) := by
  subst eEs
  field_simp
  ring

/-- Turning a relaxed D⁻ and a relaxed D⁺ into two D⁰ centres, with the displacements kept at 2·gs/ks and 0, costs the energy 2·gs²/ks − us. -/
theorem sudden_pair_breaking_energy (gs ks us es : ℝ) (hgs : 0 < gs) (hks : 0 < ks) (hus : 0 < us) (hes : 0 < es) :
    es * 1 + us * 1 * (1 - 1) / 2 - gs * (2 * gs / ks) * 1 + ks * (2 * gs / ks) ^ 2 / 2 + (es * 1 + us * 1 * (1 - 1) / 2 - gs * 0 * 1 + ks * 0 ^ 2 / 2) - (es * 2 + us * 2 * (2 - 1) / 2 - gs ^ 2 * 2 ^ 2 / (2 * ks)) - (es * 0 + us * 0 * (0 - 1) / 2 - gs ^ 2 * 0 ^ 2 / (2 * ks)) = 2 * gs ^ 2 / ks - us := by
  field_simp
  ring

/-- With all centres clamped at one common displacement x, the energy of the reaction 2D⁰ → D⁺ + D⁻ equals the Hubbard repulsion us. -/
theorem clamped_pair_energy_eq_hubbard_repulsion (x gs ks us es : ℝ) (hx : 0 < x) (hgs : 0 < gs) (hks : 0 < ks) (hus : 0 < us)
    (hes : 0 < es) :
    es * 2 + us * 2 * (2 - 1) / 2 - gs * x * 2 + ks * x ^ 2 / 2 + (es * 0 + us * 0 * (0 - 1) / 2 - gs * x * 0 + ks * x ^ 2 / 2) - 2 * (es * 1 + us * 1 * (1 - 1) / 2 - gs * x * 1 + ks * x ^ 2 / 2) = us := by
  ring

end TheAndersonNegativeUCentrePair
